import Mathlib

/-!
# Gap and kinetic fraction of a superconducting resonator from losses at two temperatures

A superconducting resonator film obeys the Mattis–Bardeen relations, with zero-temperature BCS gap Δ₀ and kinetic inductance fraction α. For ħω, kT ≪ Δ₀, the premises are the thermal loss 1/Q = (4α/π)exp(−Δ₀/kT)SC and frequency shift −δf/f = (α/2)exp(−Δ₀/kT)G. Here S = sinh(x)K₀(x), x = ħω/2kT, C is a correction factor held fixed, and G = √(2π/z) + a, with z = Δ₀/kT and a = 2exp(−x)I₀(x). I₀ and K₀ are modified Bessel functions.

Losses are measured at two thermal energies, t1 = kT₁ and t2 = kT₂. Then Lᵢ = ln[1/(QᵢSᵢCᵢ)] = A0 − D0/tᵢ, where A0 = ln(4α/π) and D0 = Δ₀. The Lᵢ have independent standard errors r. The positive variables p1 and p2 are −L₁ and −L₂, so the inversion formulas applied to them give −A0 and −D0.
-/

open Real

namespace GapAndKineticFractionOfA

/-- With Lᵢ = A0 − D0/tᵢ at two different temperatures, the combination t1·t2·(L₂ − L₁)/(t2 − t1) equals the gap D0. -/
theorem gap_from_two_losses (t1 t2 A0 D0 : ℝ) (ht1 : 0 < t1) (ht2 : 0 < t2) (hA0 : 0 < A0) (hD0 : 0 < D0)
    (hne : t2 - t1 ≠ 0) :
    t1 * t2 * (A0 - D0 / t2 - (A0 - D0 / t1)) / (t2 - t1) = D0 := by
  field_simp
  ring

/-- With Lᵢ = A0 − D0/tᵢ at two different temperatures, the combination (t2·L₂ − t1·L₁)/(t2 − t1) equals A0 = ln(4α/π), here taken positive. -/
theorem log_kinetic_fraction_from_two_losses (t1 t2 A0 D0 : ℝ) (ht1 : 0 < t1) (ht2 : 0 < t2) (hA0 : 0 < A0) (hD0 : 0 < D0)
    (hne : t2 - t1 ≠ 0) :
    (t2 * (A0 - D0 / t2) - t1 * (A0 - D0 / t1)) / (t2 - t1) = A0 := by
  field_simp
  ring

/-- The squared derivatives of the inversion formula for −ln(4α/π) with respect to p1 and p2 add up to (t1² + t2²)/(t2 − t1)². This sum is the factor multiplying r² in the variance of ln α. -/
theorem log_kinetic_fraction_variance_factor (t1 t2 p1 p2 : ℝ) (ht1 : 0 < t1) (ht2 : 0 < t2) (hp1 : 0 < p1) (hp2 : 0 < p2)
    (hne : t2 - t1 ≠ 0) (hne1 : (t2 - t1) ^ 2 ≠ 0) :
    (deriv (fun p1 ↦ (t2 * p2 - t1 * p1) / (t2 - t1)) p1) ^ 2 + (deriv (fun p2 ↦ (t2 * p2 - t1 * p1) / (t2 - t1)) p2) ^ 2 = (t1 ^ 2 + t2 ^ 2) / (t2 - t1) ^ 2 := by
  have hder1 : HasDerivAt (fun p1 ↦ (t2 * p2 - t1 * p1) / (t2 - t1)) _ p1 :=
    (((hasDerivAt_id' _).const_mul t1).const_sub (t2 * p2)).div_const (t2 - t1)
  have hder2 : HasDerivAt (fun p2 ↦ (t2 * p2 - t1 * p1) / (t2 - t1)) _ p2 :=
    (((hasDerivAt_id' _).const_mul t2).sub_const (t1 * p1)).div_const (t2 - t1)
  rw [hder1.deriv, hder2.deriv]
  field_simp

/-- The products of the derivatives of the inversion formulas for −ln(4α/π) and −Δ₀, summed over p1 and p2, equal t1·t2·(t1 + t2)/(t2 − t1)². This sum is the factor multiplying r² in the covariance of ln α and Δ₀. -/
theorem gap_and_log_kinetic_fraction_covariance_factor (t1 t2 p1 p2 : ℝ) (ht1 : 0 < t1) (ht2 : 0 < t2) (hp1 : 0 < p1) (hp2 : 0 < p2)
    (hne : t2 - t1 ≠ 0) (hne1 : (t2 - t1) ^ 2 ≠ 0) :
    deriv (fun p1 ↦ (t2 * p2 - t1 * p1) / (t2 - t1)) p1 * deriv (fun p1 ↦ t1 * t2 * (p2 - p1) / (t2 - t1)) p1 + deriv (fun p2 ↦ (t2 * p2 - t1 * p1) / (t2 - t1)) p2 * deriv (fun p2 ↦ t1 * t2 * (p2 - p1) / (t2 - t1)) p2 = t1 * t2 * (t1 + t2) / (t2 - t1) ^ 2 := by
  have hder1 : HasDerivAt (fun p1 ↦ (t2 * p2 - t1 * p1) / (t2 - t1)) _ p1 :=
    (((hasDerivAt_id' _).const_mul t1).const_sub (t2 * p2)).div_const (t2 - t1)
  have hder2 : HasDerivAt (fun p1 ↦ t1 * t2 * (p2 - p1) / (t2 - t1)) _ p1 :=
    (((hasDerivAt_id' _).const_sub p2).const_mul (t1 * t2)).div_const (t2 - t1)
  have hder3 : HasDerivAt (fun p2 ↦ (t2 * p2 - t1 * p1) / (t2 - t1)) _ p2 :=
    (((hasDerivAt_id' _).const_mul t2).sub_const (t1 * p1)).div_const (t2 - t1)
  have hder4 : HasDerivAt (fun p2 ↦ t1 * t2 * (p2 - p1) / (t2 - t1)) _ p2 :=
    (((hasDerivAt_id' _).sub_const p1).const_mul (t1 * t2)).div_const (t2 - t1)
  rw [hder1.deriv, hder2.deriv, hder3.deriv, hder4.deriv]
  field_simp

/-- At fixed a, the frequency-shift factor G = s + a, with s = √(2π/z), satisfies z·d(ln G)/dz = −s/(2G), where z = Δ₀/kT. -/
theorem shift_factor_logarithmic_derivative (z a : ℝ) (hz : 0 < z) (ha : 0 < a) :
    z * deriv (fun z ↦ log (√(2 * π / z) + a)) z = (-√(2 * π / z)) / (2 * (√(2 * π / z) + a)) := by
  have hder : HasDerivAt (fun z ↦ log (√(2 * π / z) + a)) _ z :=
    ((((hasDerivAt_const _ (2 * π)).fun_div (hasDerivAt_id' _) (by positivity)).sqrt (by positivity)).add_const a).log (by positivity)
  rw [hder.deriv]
  grind

end GapAndKineticFractionOfA
